import Mathlib

/-!
# Fourth and sixth spectral moments of Hückel graphs and benzenoids

In the Hückel model a conjugated carbon skeleton is a simple graph with n vertices and m edges. The moment Mₖ sums the k-th powers of the adjacency eigenvalues; aₖ is the coefficient of xⁿ⁻ᵏ in the characteristic polynomial. D2 is the sum of squared degrees; q and hx count four- and six-rings; p2, p3 and y count two-edge paths, three-edge paths and three-edge stars; mu2 and mu3 count sets of two and three vertex-disjoint edges. In a benzenoid (degrees 2 or 3, no ring shorter than six), n2 and n3 count vertices of degree 2 and 3, and m33 counts edges joining two degree-3 vertices. The Newton identities linking Mₖ to aₖ and the counting formulas are taken as given. The theorems verify the algebra over the reals, with counts other than mu2, mu3, n2, n3 assumed positive.
-/

open Real

namespace FourthAndSixthSpectralMomentsOf

/-- With a₂ = −m and a₄ = m(m − 1)/2 − (D2/2 − m) − 2q, the Newton expression 2a₂² − 4a₄ for M₄ equals 2·D2 − 2m + 8q. -/
theorem fourth_moment_from_coefficients (m q D2 : ℝ) (hm : 0 < m) (hq : 0 < q) (hD2 : 0 < D2) :
    2 * m ^ 2 - 4 * (m * (m - 1) / 2 - (D2 / 2 - m) - 2 * q) = 2 * D2 - 2 * m + 8 * q := by
  ring

/-- In a triangle-free graph, the edge triples with zero, one, two and three touching pairs are counted by mu3, (m − 2)·p2 − 2·p3 − 3y, p3 and y. With the assumed formula for mu3, these four expressions add up to m(m − 1)(m − 2)/6. -/
theorem edge_triple_counts_sum_to_choose_three (m p2 p3 y mu3 : ℝ) (hm : 0 < m) (hp2 : 0 < p2) (hp3 : 0 < p3) (hy : 0 < y)
    (emu3 : mu3 = m * (m - 1) * (m - 2) / 6 - (m - 2) * p2 + p3 + 2 * y) :
    mu3 + ((m - 2) * p2 - 2 * p3 - 3 * y) + p3 + y = m * (m - 1) * (m - 2) / 6 := by
  subst emu3
  ring

/-- Insert a₂ = −m, a₄ = mu2, a₆ = −mu3 − 2·hx, M₂ = 2m and M₄ = 2m + 4·p2, the values for a graph with no ring shorter than six, into the Newton expression −6a₆ − a₂M₄ − a₄M₂ for M₆. With the assumed formulas for mu2 and mu3, the result is 2m + 12·p2 + 6·p3 + 12y + 12·hx. -/
theorem sixth_moment_from_coefficients (m p2 p3 y hx mu2 mu3 : ℝ) (hm : 0 < m) (hp2 : 0 < p2) (hp3 : 0 < p3) (hy : 0 < y)
    (hhx : 0 < hx) (emu2 : mu2 = m * (m - 1) / 2 - p2)
    (emu3 : mu3 = m * (m - 1) * (m - 2) / 6 - (m - 2) * p2 + p3 + 2 * y) :
    6 * (mu3 + 2 * hx) + m * (2 * m + 4 * p2) - 2 * m * mu2 = 2 * m + 12 * p2 + 6 * p3 + 12 * y + 12 * hx := by
  subst emu3 emu2
  ring

/-- The benzenoid counts n2 = 3n − 2m and n3 = 2m − 2n add up to the number of vertices n. -/
theorem benzenoid_degree_counts_sum_to_vertex_count (m n n2 n3 : ℝ) (hm : 0 < m) (hn : 0 < n) (en2 : n2 = 3 * n - 2 * m)
    (en3 : n3 = 2 * m - 2 * n) :
    n2 + n3 = n := by
  subst en3 en2
  ring

/-- With n2 = 3n − 2m and n3 = 2m − 2n, the sum of degrees 2·n2 + 3·n3 equals twice the number of edges. -/
theorem benzenoid_degree_sum_eq_twice_edge_count (m n n2 n3 : ℝ) (hm : 0 < m) (hn : 0 < n) (en2 : n2 = 3 * n - 2 * m)
    (en3 : n3 = 2 * m - 2 * n) :
    2 * n2 + 3 * n3 = 2 * m := by
  subst en3 en2
  ring

/-- With n2 = 3n − 2m and n3 = 2m − 2n, the sum of squared degrees 4·n2 + 9·n3 equals 10m − 6n. -/
theorem benzenoid_sum_of_squared_degrees (m n n2 n3 : ℝ) (hm : 0 < m) (hn : 0 < n) (en2 : n2 = 3 * n - 2 * m)
    (en3 : n3 = 2 * m - 2 * n) :
    4 * n2 + 9 * n3 = 10 * m - 6 * n := by
  subst en3 en2
  ring

/-- With n2 = 3n − 2m and n3 = 2m − 2n, the expression 2(4·n2 + 9·n3) − 2m for the fourth moment of a benzenoid equals 18m − 12n. -/
theorem benzenoid_fourth_moment_formula (m n n2 n3 : ℝ) (hm : 0 < m) (hn : 0 < n) (en2 : n2 = 3 * n - 2 * m)
    (en3 : n3 = 2 * m - 2 * n) :
    2 * (4 * n2 + 9 * n3) - 2 * m = 18 * m - 12 * n := by
  subst en3 en2
  ring

/-- Insert the benzenoid counts p2 = n2 + 3·n3, p3 = m + 3·n3 + m33, y = n3 and hx = m − n + 1 into the expression 2m + 12·p2 + 6·p3 + 12y + 12·hx for M₆. With n2 = 3n − 2m and n3 = 2m − 2n, the result is 128m − 108n + 12 + 6·m33. -/
theorem benzenoid_sixth_moment_formula (m n m33 n2 n3 : ℝ) (hm : 0 < m) (hn : 0 < n) (hm33 : 0 < m33) (en2 : n2 = 3 * n - 2 * m)
    (en3 : n3 = 2 * m - 2 * n) :
    2 * m + 12 * (n2 + 3 * n3) + 6 * (m + 3 * n3 + m33) + 12 * n3 + 12 * (m - n + 1) = 128 * m - 108 * n + 12 + 6 * m33 := by
  subst en3 en2
  ring

end FourthAndSixthSpectralMomentsOf
